import Mathlib

/-!
# Clebsch–Gordan coefficients with one small angular momentum: algebraic steps of the Brussaard–Tolhoek limit and Raman alignment

Angular momenta J₁ and K (quantum numbers j₁, k; projections m−q, q) couple to J (j, m). For large L = j+½, with k and Δ = j−j₁ fixed, the Clebsch–Gordan coefficients approach rotation matrix elements at angle θ, where cos θ = m/L. They form a unit eigenvector, with eigenvalue λ, of M = (J²−J₁²−K²)/(2L), which tends to M₀ = K_z cos θ + K_x sin θ.

In weak, z-polarised Raman S-branch excitation (k=Δ=2, q=0) of a linear rotor with equally populated sublevels, the upper populations are proportional to the squared coefficient c₀².

In the theorems Ls is L, De is Δ, y is m, qq is q, t is θ and z is cos θ; a is j₁ in the ladder identity, k in the error bound and j in the Raman averages.
-/

open Real

namespace ClebschGordanCoefficientsWithOneSmall

/-- The squared ladder factor of J₁ between the projections m−q−1 and m−q, j₁(j₁+1) − (m−q)(m−q−1), equals (j₁+½)² − (m−q−½)². -/
theorem ladder_factor_sq_eq_difference_of_squares (a y qq : ℝ) (ha : 0 < a) :
    a * (a + 1) - (y - qq) * (y - qq - 1) = (a + 1 / 2) ^ 2 - (y - qq - 1 / 2) ^ 2 := by
  ring

/-- With j = L − ½ and j₁ = L − Δ − ½, the difference j(j+1) − j₁(j₁+1) of the eigenvalues of J² and J₁² equals 2LΔ − Δ². -/
theorem squared_momentum_eigenvalue_difference (Ls De : ℝ) (hLs : 0 < Ls) :
    (Ls - 1 / 2) * (Ls + 1 / 2) - (Ls - De - 1 / 2) * (Ls - De + 1 / 2) = 2 * Ls * De - De ^ 2 := by
  ring

/-- The expression k²/L + (k+½)k(4+k/L)/(L sin θ), which bounds ‖M − M₀‖, and the expression k(2k+1)/(2L), which bounds |λ − Δ|, add up to k(4k+1)/(2L) + k(2k+1)(4+k/L)/(2L sin θ). -/
theorem error_bound_terms_sum (t a Ls : ℝ) (ht : 0 < t) (ha : 0 < a) (hLs : 0 < Ls) (hne : Ls * sin t ≠ 0)
    (hne1 : 2 * Ls * sin t ≠ 0) :
    a ^ 2 / Ls + (a + 1 / 2) * a * (4 + a / Ls) / (Ls * sin t) + a * (2 * a + 1) / (2 * Ls) = a * (4 * a + 1) / (2 * Ls) + a * (2 * a + 1) * (4 + a / Ls) / (2 * Ls * sin t) := by
  ring

/-- The population average of m² in the upper level, written as (j−2)² minus the average 3(j−2)(2j−5)/7 of (j−2)² − m², simplifies to (j−2)(j+1)/7. -/
theorem raman_mean_m_sq_simplifies (a : ℝ) (ha : 0 < a) :
    (a - 2) ^ 2 - 3 * (a - 2) * (2 * a - 5) / 7 = (a - 2) * (a + 1) / 7 := by
  ring

/-- The expression 3(j−2)/(7j) − 1 for the alignment, the population average of 3m²/[j(j+1)] − 1, equals the limiting value −4/7 times the factor 1 + 3/(2j). -/
theorem raman_alignment_eq_limit_times_correction (a : ℝ) (ha : 0 < a) :
    3 * (a - 2) / (7 * a) - 1 = (-(4 / 7)) * (1 + 3 / (2 * a)) := by
  field_simp
  ring

end ClebschGordanCoefficientsWithOneSmall
